import Mathlib

/-!
# Core gas in a cylinder with inflow through its porous wall

Core gas enters a circular chamber at one end, and burnt gas enters through the porous side wall with uniform inward speed. The flow is steady and the density is the same everywhere. Core gas moves with the mean axial speed of each cross-section, without axial mixing.

R is the inner radius of the chamber, v the inward wall speed (volume flow per full inner wall area), and u the mean axial speed at the inlet. K = 2v/R is the wall volume flow divided by the chamber volume. tau is the time since a slice of core gas entered, z the axial distance from the inlet, and r the distance from the axis. x is the total wall volume flow divided by the core volume flow at the inlet.
-/

open Real

namespace CoreGasInACylinderWith

/-- A slice of core gas at the position (u/K)(exp(K·tau) − 1) moves with the speed u plus K times that position. -/
theorem slice_velocity_eq_axial_speed_at_position (u K tau : ℝ) (hu : 0 < u) (hK : 0 < K) (htau : 0 < tau) :
    deriv (fun tau ↦ u / K * (exp (K * tau) - 1)) tau = u + K * (u / K * (exp (K * tau) - 1)) := by
  have hder : HasDerivAt (fun tau ↦ u / K * (exp (K * tau) - 1)) _ tau :=
    (((hasDerivAt_id' _).const_mul K).exp.sub_const 1).const_mul (u / K)
  rw [hder.deriv]
  field_simp
  ring

/-- The axisymmetric velocity field with radial component −vr/R and axial component u + 2vz/R has zero divergence away from the axis. -/
theorem divergence_of_velocity_field_eq_zero (R v u z r : ℝ) (hR : 0 < R) (hv : 0 < v) (hu : 0 < u) (hz : 0 < z) (hr : 0 < r) :
    deriv (fun r ↦ (-r) * v * r / R) r / r + deriv (fun z ↦ u + 2 * v * z / R) z = 0 := by
  have hder1 : HasDerivAt (fun r ↦ (-r) * v * r / R) _ r :=
    (((hasDerivAt_id' _).fun_neg.mul_const v).fun_mul (hasDerivAt_id' _)).div_const R
  have hder2 : HasDerivAt (fun z ↦ u + 2 * v * z / R) _ z :=
    (((hasDerivAt_id' _).const_mul (2 * v)).div_const R).const_add u
  rw [hder1.deriv, hder2.deriv]
  field_simp
  ring

/-- When the ratio of wall flow to core flow is raised from x to x(2 + x), the ratio of outlet flow to core flow rises from 1 + x to its square. -/
theorem outlet_to_core_flow_ratio_squared (x : ℝ) (hx : 0 < x) :
    1 + x * (2 + x) = (1 + x) ^ 2 := by
  ring

end CoreGasInACylinderWith
